import Mathlib

/-!
# Rotational constants and initial tilt of a rigid SO₂ model from its free rotation

SO₂ is modelled as three rigidly connected point masses rotating freely and classically, with angular momentum ħJ and rotational constants A > B > C about the principal axes a, b, c. Planarity gives 1/C = 1/A + 1/B. The small-amplitude precession frequencies about a and c are na and nc; Ws = √(na² + nc²), xs = na/Ws and ys = nc/Ws. Euler's equations and planarity yield the expressions, taken as given here, 2JA = nc + Ws, 2JB = nc(1 + ys) and 2JC = nc.

Small deviations from the unstable axis b grow at the rate lams = 2π·na·nc/Ws. Ts is the body-frame period of the angular momentum started at a tilt θ from b towards a, and Ls = lams·Ts/4. For θ ≪ ys, the approximation ln θ ≈ ln(4·ys) − Ls is taken as given. The derivatives below are coefficients for first-order error propagation.
-/

open Real

namespace RotationalConstantsAndInitialTiltOf

/-- The expressions for 2JA, 2JB and 2JC in terms of the precession frequencies satisfy the planarity condition 1/(2JA) + 1/(2JB) = 1/(2JC). -/
theorem inferred_constants_satisfy_planarity (na nc Ws ys : ℝ) (hna : 0 < na) (hnc : 0 < nc) (eWs : Ws = √(na ^ 2 + nc ^ 2))
    (eys : ys = nc / Ws) :
    1 / (nc + Ws) + 1 / (nc * (1 + ys)) = 1 / nc := by
  subst eys eWs
  field_simp
  ring

/-- At fixed na and nc, the period Ts times the derivative with respect to Ts of ln(4·ys) − lams·Ts/4, the small-tilt expression for ln θ, equals −Ls. -/
theorem logarithmic_sensitivity_of_small_tilt_to_period (na nc Ts Ws lams Ls : ℝ) (hna : 0 < na) (hnc : 0 < nc) (hTs : 0 < Ts)
    (eWs : Ws = √(na ^ 2 + nc ^ 2)) (elams : lams = 2 * π * na * nc / Ws)
    (eLs : Ls = lams * Ts / 4) :
    Ts * deriv (fun Ts ↦ log (4 * (nc / √(na ^ 2 + nc ^ 2))) - 2 * π * na * nc / √(na ^ 2 + nc ^ 2) * Ts / 4) Ts = -Ls := by
  subst eLs elams eWs
  have hder : HasDerivAt (fun Ts ↦ log (4 * (nc / √(na ^ 2 + nc ^ 2))) - 2 * π * na * nc / √(na ^ 2 + nc ^ 2) * Ts / 4) _ Ts :=
    (((hasDerivAt_id' _).const_mul (2 * π * na * nc / √(na ^ 2 + nc ^ 2))).div_const 4).const_sub (log (4 * (nc / √(na ^ 2 + nc ^ 2))))
  rw [hder.deriv]
  ring

end RotationalConstantsAndInitialTiltOf
